import Mathlib

/-!
# Site coincidences and the Hall mobility of a small polaron on a square lattice

A small polaron hops nonadiabatically between nearest neighbours on a square lattice in a weak magnetic field. Site distortions xᵢ are independent, classical and slow. With the carrier on site j, the energy is U = 2Eₐ ∑ xᵢ² − 4Eₐ xⱼ, where Eₐ is the activation energy of an ordinary hop. Sites coincide when their distortions are equal.

In the first two theorems, n is the number of coinciding sites, x their common distortion, and 2nx² − 4x the energy U/Eₐ with all other sites undistorted.

In the third, n is Eₐ and w is kT, in the same energy unit. The Hall path has three coinciding sites and a virtual fourth, which lies 4Eₐ/3 higher, independently of temperature. At fixed Eₐ and transfer, the Hall mobility is therefore proportional to the ratio of triple to double coincidence densities, and so to exp(−n/(3w))/√(nw).
-/

open Real

namespace SiteCoincidencesAndTheHallMobility

/-- The energy of n coinciding sites is stationary with respect to their common distortion x at x = 1/n. -/
theorem coincidence_energy_stationary_at_inverse_site_number (n : ℝ) (hn : 0 < n) :
    deriv (fun x ↦ 2 * n * x ^ 2 - 4 * x) (1 / n) = 0 := by
  have hder : HasDerivAt (fun x ↦ 2 * n * x ^ 2 - 4 * x) _ (1 / n) :=
    (((hasDerivAt_id' _).fun_pow 2).const_mul (2 * n)).fun_sub ((hasDerivAt_id' _).const_mul 4)
  rw [hder.deriv]
  grind

/-- At the common distortion 1/n, the energy of n coinciding sites lies 2Eₐ(1 − 1/n) above −2Eₐ, the energy of the relaxed polaron on a single site. -/
theorem coincidence_energy_cost (n : ℝ) (hn : 0 < n) :
    2 * n * (1 / n) ^ 2 - 4 * (1 / n) + 2 = 2 * (1 - 1 / n) := by
  field_simp
  ring

/-- At fixed Eₐ, the temperature-dependent factor of the Hall mobility, exp(−Eₐ/(3kT))/√(Eₐ kT), has the logarithmic derivative Eₐ/(3kT) − 1/2 with respect to ln(kT). -/
theorem hall_mobility_factor_log_derivative_temperature (n w : ℝ) (hn : 0 < n) (hw : 0 < w) :
    w * deriv (fun w ↦ log (exp ((-n) / (3 * w)) / √(n * w))) w = n / (3 * w) - 1 / 2 := by
  have hder : HasDerivAt (fun w ↦ log (exp ((-n) / (3 * w)) / √(n * w))) _ w :=
    (((hasDerivAt_const _ (-n)).fun_div ((hasDerivAt_id' _).const_mul 3) (by positivity)).exp.fun_div (((hasDerivAt_id' _).const_mul n).sqrt (by positivity)) (by positivity)).log (by positivity)
  rw [hder.deriv]
  field_simp
  rw [Real.sq_sqrt (by positivity)]
  ring

end SiteCoincidencesAndTheHallMobility
